import Mathlib

/-!
# Algebraic steps for two Dirac electrons in a Coulomb field: 1s parameters and the ladder pair term

Two Dirac electrons in the state 1s² move around a fixed point nucleus of charge Z and repel each other by the instantaneous Coulomb interaction (ħ = c = m = 1, α the fine-structure constant).

In the theorems, zs stands for ζ = Zα, gs for the 1s energy γ = √(1 − ζ²), and s for −Q₀/P₀, minus the ratio of the small to the large 1s radial function. The first two theorems assume that gs and zs are given as rational functions of s.

To second order in the repulsion and leading order in ζ, the ladder pair correction to the no-pair energy is −α²ζ³/(8π) times the integral of (x − 1)/(x(x + 1)²) over θ from 0 to ∞. Here x = cosh θ = √(1 + k²) is the magnitude of the energy of an intermediate free state with momentum k = sinh θ.
-/

open Real

namespace AlgebraicStepsForTwoDiracElectrons

/-- For s > 0, the 1s energy and the nuclear coupling, parametrised as γ = (1 − s²)/(1 + s²) and ζ = 2s/(1 + s²), satisfy γ² + ζ² = 1. -/
theorem energy_sq_add_coupling_sq_eq_one (s gs zs : ℝ) (hs : 0 < s) (egs : gs = (1 - s ^ 2) / (1 + s ^ 2))
    (ezs : zs = 2 * s / (1 + s ^ 2)) :
    gs ^ 2 + zs ^ 2 = 1 := by
  subst ezs egs
  field_simp
  ring

/-- For s > 0, with γ = (1 − s²)/(1 + s²), ζ = 2s/(1 + s²) and 1 + γ ≠ 0, the ratio ζ/(1 + γ) equals s. -/
theorem coupling_div_one_add_energy_eq_parameter (s gs zs : ℝ) (hs : 0 < s) (hne : 1 + gs ≠ 0) (egs : gs = (1 - s ^ 2) / (1 + s ^ 2))
    (ezs : zs = 2 * s / (1 + s ^ 2)) :
    zs / (1 + gs) = s := by
  subst ezs egs
  field_simp
  ring

/-- For x > 0, the integrand (x − 1)/(x(x + 1)²) of the ladder pair correction equals −1/x + 1/(x + 1) + 2/(x + 1)². -/
theorem ladder_integrand_partial_fractions (x : ℝ) (hx : 0 < x) :
    (x - 1) / (x * (x + 1) ^ 2) = (-1) / x + 1 / (x + 1) + 2 / (x + 1) ^ 2 := by
  field_simp
  ring

end AlgebraicStepsForTwoDiracElectrons
